import Mathlib

/-!
# Non-additivity of the von Weizsäcker kinetic energy for two overlapping densities

The von Weizsäcker kinetic energy of an electron density ρ is T_W = (1/8)∫|∇ρ|²/ρ d³r in atomic units. For a superposition ρ_A + ρ_B of positive densities, ra and rb are the values of ρ_A and ρ_B at a point, and da and db are their derivatives along one Cartesian axis.

H₂ is modelled by frozen 1s densities proportional to exp(−2ζr_A) and exp(−2ζr_B), where ζ is the orbital exponent and r_A, r_B are the distances to two nuclei a distance R apart. The elliptic coordinates are lam = (r_A + r_B)/R and m = (r_A − r_B)/R. It is taken as given that |∇ln(ρ_A/ρ_B)|²/ζ² = 8(1 − cos θ), where θ is the angle between the directions from the nuclei to the point, and that the law of cosines gives cos θ = ((lam + m)² + (lam − m)² − 4)/(2(lam + m)(lam − m)).
-/

open Real

namespace NonAdditivityOfTheVonWeizs

/-- At a point where both densities are positive, and for one Cartesian direction, the term (derivative)²/density of the summed density minus those of the two fragments equals −ρ_Aρ_B/(ρ_A + ρ_B) times the squared difference of the fragments' logarithmic derivatives. -/
theorem gradient_term_nonadditivity_eq_neg_weighted_square (ra rb da db : ℝ) (hra : 0 < ra) (hrb : 0 < rb) :
    (da + db) ^ 2 / (ra + rb) - da ^ 2 / ra - db ^ 2 / rb = (-ra) * rb / (ra + rb) * (da / ra - db / rb) ^ 2 := by
  field_simp
  ring

/-- For positive lam and m with lam² ≠ m², the expression 8(1 − cos θ) for |∇ln(ρ_A/ρ_B)|²/ζ² of the two 1s densities, with cos θ written by the law of cosines, equals 16(1 − m²)/(lam² − m²). -/
theorem squared_log_ratio_gradient_in_elliptic_coordinates (lam m : ℝ) (hlam : 0 < lam) (hm : 0 < m) (hne : 2 * (lam + m) * (lam - m) ≠ 0)
    (hne1 : lam ^ 2 - m ^ 2 ≠ 0) :
    8 * (1 - ((lam + m) ^ 2 + (lam - m) ^ 2 - 4) / (2 * (lam + m) * (lam - m))) = 16 * (1 - m ^ 2) / (lam ^ 2 - m ^ 2) := by
  grind

end NonAdditivityOfTheVonWeizs
